import Mathlib

/-!
# Narrowing of a sealed nickel slit: separating self-filling from outside supply

Nickel solution is sealed in a slit between two nickel faces. Dissolved nickel deposits by first-order kinetics (rate constant k); wall motion and entering nickel narrow the gap at a constant rate. Readings m0, …, m4 of the narrowing, at intervals τ from sealing, are modelled as mj = B + A(1−Q^j) + jP. Here B is the gauge zero, A the limiting narrowing supplied by sealed nickel, Q = exp(−kτ), and P the outside (constant-rate) narrowing per interval; all are taken positive. E1 = 2·m1−m0−m2 and E2 = 2·m2−m1−m3 are the negated second differences.

In the last theorem, FC = A/(T·U) is the nickel concentration at sealing, T the gap at sealing and U the molar volume of nickel metal; there P, B and K instead denote the standard errors of A, T and U, whose errors are assumed independent.
-/

open Real

namespace NarrowingOfASealedNickelSlit

/-- The negated second difference E1 of the first three model readings equals A(1 − Q)², which contains neither the gauge zero nor the outside supply. -/
theorem negated_second_difference_eq (A B P Q m0 m1 m2 E1 : ℝ) (hA : 0 < A) (hB : 0 < B) (hP : 0 < P) (hQ : 0 < Q)
    (em0 : m0 = B) (em1 : m1 = B + A * (1 - Q) + P) (em2 : m2 = B + A * (1 - Q ^ 2) + 2 * P)
    (eE1 : E1 = 2 * m1 - m0 - m2) :
    E1 = A * (1 - Q) ^ 2 := by
  subst eE1 em2 em1 em0
  ring

/-- If E1 ≠ 0, the ratio E2/E1 equals the decay factor Q per interval. -/
theorem decay_factor_eq_ratio_of_second_differences (A B P Q m0 m1 m2 E1 m3 E2 : ℝ) (hA : 0 < A) (hB : 0 < B) (hP : 0 < P) (hQ : 0 < Q)
    (hne : E1 ≠ 0) (em0 : m0 = B) (em1 : m1 = B + A * (1 - Q) + P)
    (em2 : m2 = B + A * (1 - Q ^ 2) + 2 * P) (eE1 : E1 = 2 * m1 - m0 - m2)
    (em3 : m3 = B + A * (1 - Q ^ 3) + 3 * P) (eE2 : E2 = 2 * m2 - m1 - m3) :
    E2 / E1 = Q := by
  subst eE2 em3 eE1 em2 em1 em0
  field_simp
  ring

/-- If E1 ≠ E2, the limiting narrowing A supplied by the sealed nickel equals E1³/(E1 − E2)². -/
theorem self_supplied_amplitude_from_second_differences (A B P Q m0 m1 m2 E1 m3 E2 : ℝ) (hA : 0 < A) (hB : 0 < B) (hP : 0 < P) (hQ : 0 < Q)
    (hne : (E1 - E2) ^ 2 ≠ 0) (em0 : m0 = B) (em1 : m1 = B + A * (1 - Q) + P)
    (em2 : m2 = B + A * (1 - Q ^ 2) + 2 * P) (eE1 : E1 = 2 * m1 - m0 - m2)
    (em3 : m3 = B + A * (1 - Q ^ 3) + 3 * P) (eE2 : E2 = 2 * m2 - m1 - m3) :
    E1 ^ 3 / (E1 - E2) ^ 2 = A := by
  subst eE2 em3 eE1 em2 em1 em0
  grind

/-- If E1 ≠ E2, the outside narrowing per interval P equals the first increment m1 − m0 minus E1²/(E1 − E2). -/
theorem outside_supply_from_four_readings (A B P Q m0 m1 m2 E1 m3 E2 : ℝ) (hA : 0 < A) (hB : 0 < B) (hP : 0 < P) (hQ : 0 < Q)
    (hne : E1 - E2 ≠ 0) (em0 : m0 = B) (em1 : m1 = B + A * (1 - Q) + P)
    (em2 : m2 = B + A * (1 - Q ^ 2) + 2 * P) (eE1 : E1 = 2 * m1 - m0 - m2)
    (em3 : m3 = B + A * (1 - Q ^ 3) + 3 * P) (eE2 : E2 = 2 * m2 - m1 - m3) :
    m1 - m0 - E1 ^ 2 / (E1 - E2) = P := by
  subst eE2 em3 eE1 em2 em1 em0
  grind

/-- If E1 ≠ 0, the first four model readings determine the fifth: m4 = 2·m3 − m2 − E2²/E1. -/
theorem fifth_reading_from_first_four (A B P Q m0 m1 m2 E1 m3 E2 m4 : ℝ) (hA : 0 < A) (hB : 0 < B) (hP : 0 < P) (hQ : 0 < Q)
    (hne : E1 ≠ 0) (em0 : m0 = B) (em1 : m1 = B + A * (1 - Q) + P)
    (em2 : m2 = B + A * (1 - Q ^ 2) + 2 * P) (eE1 : E1 = 2 * m1 - m0 - m2)
    (em3 : m3 = B + A * (1 - Q ^ 3) + 3 * P) (eE2 : E2 = 2 * m2 - m1 - m3)
    (em4 : m4 = B + A * (1 - Q ^ 4) + 4 * P) :
    2 * m3 - m2 - E2 ^ 2 / E1 = m4 := by
  subst em4 eE2 em3 eE1 em2 em1 em0
  field_simp
  ring

/-- For the concentration FC = A/(T·U), the variance propagated to first order from independent errors, divided by FC², equals the sum of the squared relative errors of the amplitude, the gap and the molar volume: (P/A)² + (B/T)² + (K/U)². -/
theorem concentration_relative_errors_add_in_squares (A B P K T U FC : ℝ) (hA : 0 < A) (hB : 0 < B) (hP : 0 < P) (hK : 0 < K) (hT : 0 < T)
    (hU : 0 < U) (eFC : FC = A / (T * U)) :
    ((deriv (fun A ↦ A / (T * U)) A * P) ^ 2 + (deriv (fun T ↦ A / (T * U)) T * B) ^ 2 + (deriv (fun U ↦ A / (T * U)) U * K) ^ 2) / FC ^ 2 = (P / A) ^ 2 + (B / T) ^ 2 + (K / U) ^ 2 := by
  subst eFC
  have hder1 : HasDerivAt (fun A ↦ A / (T * U)) _ A :=
    (hasDerivAt_id' _).div_const (T * U)
  have hder2 : HasDerivAt (fun T ↦ A / (T * U)) _ T :=
    (hasDerivAt_const _ A).fun_div ((hasDerivAt_id' _).mul_const U) (by positivity)
  have hder3 : HasDerivAt (fun U ↦ A / (T * U)) _ U :=
    (hasDerivAt_const _ A).fun_div ((hasDerivAt_id' _).const_mul T) (by positivity)
  rw [hder1.deriv, hder2.deriv, hder3.deriv]
  field_simp
  ring

end NarrowingOfASealedNickelSlit
